import Mathlib

/-!
# Work function of a binary alloy from the densities of states of its components

A binary metal alloy contains the atomic fraction x of component A and 1 − x of component B. The components have work functions vA and vB and densities of states GA and GB, each per atom of its own component and per unit energy; r = GA/GB. The model takes zero temperature, constant densities of states and rigid bands fixed to the vacuum level, which is the zero of energy. Electrons are conserved when the components exchange them.

Per alloy atom, the densities of states are a = x·GA and b = (1 − x)·GB. The alloy carries q electrons per alloy atom beyond neutrality, u of them in A and q − u in B. En is the energy of this division per alloy atom, relative to the separate neutral components. Em is its minimum at fixed q, and us is the value of u at the minimum.
-/

open Real

namespace WorkFunctionOfABinaryAlloy

/-- The mean of the component work functions weighted by the densities of states x·GA and (1 − x)·GB differs from the linear rule x·vA + (1 − x)·vB by x(1 − x)(vA − vB)(GA − GB)/(x·GA + (1 − x)·GB). -/
theorem work_function_deviation_from_linear_rule (x vA vB GA GB : ℝ) (hx : 0 < x) (hvA : 0 < vA) (hvB : 0 < vB) (hGA : 0 < GA)
    (hGB : 0 < GB) (hne : x * GA + (1 - x) * GB ≠ 0) :
    (x * GA * vA + (1 - x) * GB * vB) / (x * GA + (1 - x) * GB) - x * vA - (1 - x) * vB = x * (1 - x) * (vA - vB) * (GA - GB) / (x * GA + (1 - x) * GB) := by
  field_simp
  ring

/-- The energy En of a division of the electrons equals Em plus (a + b)/(2ab) times the square of u − us. -/
theorem energy_eq_square_add_minimum_energy (a b vA vB u q Em En us : ℝ) (ha : 0 < a) (hb : 0 < b) (hvA : 0 < vA) (hvB : 0 < vB)
    (eEm : Em = (-(vB + a * (vA - vB) / (a + b))) * q + q ^ 2 / (2 * (a + b)) - a * b * (vA - vB) ^ 2 / (2 * (a + b)))
    (eEn : En = (-vA) * u - vB * (q - u) + u ^ 2 / (2 * a) + (q - u) ^ 2 / (2 * b))
    (eus : us = a * b / (a + b) * (vA - vB + q / b)) :
    En = (a + b) / (2 * a * b) * (u - us) ^ 2 + Em := by
  subst eus eEn eEm
  field_simp
  ring

/-- The factor x(1 − x)/(1 + (r − 1)x), which multiplies (vA − vB)(r − 1) in the deviation from the linear rule, has the derivative ((1 − x)² − r·x²)/(1 + (r − 1)x)² with respect to the atomic fraction x at fixed r. -/
theorem deriv_composition_factor_of_deviation (x r : ℝ) (hx : 0 < x) (hr : 0 < r) (hne : 1 + (r - 1) * x ≠ 0)
    (hne1 : (1 + (r - 1) * x) ^ 2 ≠ 0) :
    deriv (fun x ↦ x * (1 - x) / (1 + (r - 1) * x)) x = ((1 - x) ^ 2 - r * x ^ 2) / (1 + (r - 1) * x) ^ 2 := by
  have hder : HasDerivAt (fun x ↦ x * (1 - x) / (1 + (r - 1) * x)) _ x :=
    ((hasDerivAt_id' _).fun_mul ((hasDerivAt_id' _).const_sub 1)).fun_div (((hasDerivAt_id' _).const_mul (r - 1)).const_add 1) hne
  rw [hder.deriv]
  ring

end WorkFunctionOfABinaryAlloy
